import Mathlib

/-!
# Grain growth in a columnar film during deposition

A film grows at the constant deposition rate r1. Its grains are columns with vertical boundaries of energy gg per area. Boundary energy alone drives these boundaries, at a speed of mm times the driving pressure, and the grain pattern stays self-similar.

A cylindrical grain has radius rr and height hh. The mean grain size is the diameter of a circle with the mean grain area. This area is a1 when the film becomes continuous, and t1 is the time since then. Only three-cornered grains vanish; p3 is their distribution density at vanishing area, with areas in units of the mean and all grains together normalized to 1.

The squared mean grain size starts at d0² and increases at the rate kk in time; x1 is the thickness added meanwhile. For a film whose initial thickness and grain size both equal b0, y1 is the total thickness and ll is kk/r1.
-/

open Real

namespace GrainGrowthInAColumnarFilm

/-- For a cylindrical grain, the change of boundary energy with radius divided by the change of grain volume with radius is the boundary energy per area divided by the radius. The height of the grain cancels. -/
theorem driving_pressure_of_cylindrical_boundary (rr hh gg : ℝ) (hrr : 0 < rr) (hhh : 0 < hh) (hgg : 0 < gg)
    (hne : deriv (fun rr ↦ π * rr ^ 2 * hh) rr ≠ 0) :
    deriv (fun rr ↦ 2 * π * rr * hh * gg) rr / deriv (fun rr ↦ π * rr ^ 2 * hh) rr = gg / rr := by
  have hder1 : HasDerivAt (fun rr ↦ 2 * π * rr * hh * gg) _ rr :=
    (((hasDerivAt_id' _).const_mul (2 * π)).mul_const hh).mul_const gg
  have hder2 : HasDerivAt (fun rr ↦ π * rr ^ 2 * hh) _ rr :=
    (((hasDerivAt_id' _).fun_pow 2).const_mul π).mul_const hh
  rw [hder1.deriv, hder2.deriv]
  field_simp
  ring

/-- When the mean grain area grows linearly in time through the loss of three-cornered grains, the squared mean grain size grows at the constant rate 4 · p3 · mm · gg. -/
theorem growth_rate_of_squared_grain_size (gg mm a1 t1 p3 : ℝ) (hgg : 0 < gg) (hmm : 0 < mm) (ha1 : 0 < a1) (ht1 : 0 < t1)
    (hp3 : 0 < p3) :
    deriv (fun t1 ↦ 4 / π * (a1 + π / 3 * 3 * p3 * mm * gg * t1)) t1 = 4 / 3 * 3 * p3 * mm * gg := by
  have hder : HasDerivAt (fun t1 ↦ 4 / π * (a1 + π / 3 * 3 * p3 * mm * gg * t1)) _ t1 :=
    (((hasDerivAt_id' _).const_mul (π / 3 * 3 * p3 * mm * gg)).const_add a1).const_mul (4 / π)
  rw [hder.deriv]
  field_simp

/-- The derivative of the mean grain size with respect to the added thickness is kk divided by twice the product of deposition rate and current grain size. -/
theorem deriv_grain_size_wrt_added_thickness (d0 kk r1 x1 : ℝ) (hd0 : 0 < d0) (hkk : 0 < kk) (hr1 : 0 < r1) (hx1 : 0 < x1) :
    deriv (fun x1 ↦ √(d0 ^ 2 + kk * x1 / r1)) x1 = kk / (2 * r1 * √(d0 ^ 2 + kk * x1 / r1)) := by
  have hder : HasDerivAt (fun x1 ↦ √(d0 ^ 2 + kk * x1 / r1)) _ x1 :=
    ((((hasDerivAt_id' _).const_mul kk).div_const r1).const_add (d0 ^ 2)).sqrt (by positivity)
  rw [hder.deriv]
  ring

/-- At fixed added thickness, the derivative of the mean grain size with respect to its initial value is the ratio of the initial to the current grain size. -/
theorem deriv_grain_size_wrt_initial_grain_size (d0 kk r1 x1 : ℝ) (hd0 : 0 < d0) (hkk : 0 < kk) (hr1 : 0 < r1) (hx1 : 0 < x1) :
    deriv (fun d0 ↦ √(d0 ^ 2 + kk * x1 / r1)) d0 = d0 / √(d0 ^ 2 + kk * x1 / r1) := by
  have hder : HasDerivAt (fun d0 ↦ √(d0 ^ 2 + kk * x1 / r1)) _ d0 :=
    (((hasDerivAt_id' _).fun_pow 2).add_const (kk * x1 / r1)).sqrt (by positivity)
  rw [hder.deriv]
  ring

/-- For a film that starts with a grain size equal to its thickness, the squared grain size minus the squared thickness factors into (y1 − b0) · (ll − b0 − y1). -/
theorem squared_grain_size_sub_squared_thickness (b0 ll y1 : ℝ) (hb0 : 0 < b0) (hll : 0 < ll) (hy1 : 0 < y1) :
    b0 ^ 2 + ll * (y1 - b0) - y1 ^ 2 = (y1 - b0) * (ll - b0 - y1) := by
  ring

end GrainGrowthInAColumnarFilm
